import Mathlib

/-!
# Biaxial moduli of (001) and (111) layers of a cubic crystal

A thin, linearly elastic layer of a stable cubic crystal is strained equally in all in-plane directions, with its surface free of force. Its biaxial modulus M is in-plane stress divided by in-plane strain. The stiffnesses are c11, c12, c44 and the compliances s11, s12, s44, with c44 and s44 referring to engineering shear. The following are taken as given: M(001) = c11 + c12 − 2·c12²/c11 and M(111) = 6/(4·s11 + 8·s12 + s44). The common form of the moduli is 3·hh·xx/(hh + 2·xx), where hh = c11 + 2·c12, and xx = c11 − c12 for (001) or xx = 2·c44 for (111). For an isotropic crystal with Young's modulus Ey and Poisson's ratio nu, s11 = 1/Ey, s12 = −nu/Ey and s44 = 2(1 + nu)/Ey.
-/

open Real

namespace BiaxialModuliOfAndLayersOf

/-- For positive c11 and c12, the common form 3·hh·xx/(hh + 2·xx) with hh = c11 + 2·c12 and xx = c11 − c12 equals the (001) biaxial modulus c11 + c12 − 2·c12²/c11. -/
theorem common_form_gives_biaxial_modulus_001 (c11 c12 : ℝ) (hc11 : 0 < c11) (hc12 : 0 < c12)
    (hne : c11 + 2 * c12 + 2 * (c11 - c12) ≠ 0) :
    3 * (c11 + 2 * c12) * (c11 - c12) / (c11 + 2 * c12 + 2 * (c11 - c12)) = c11 + c12 - 2 * c12 ^ 2 / c11 := by
  field_simp
  ring

/-- For positive hh and xx, the derivative of the biaxial modulus 3·hh·xx/(hh + 2·xx) with respect to xx, at fixed hh, is 3·hh²/(hh + 2·xx)². -/
theorem derivative_of_common_modulus_form (hh xx : ℝ) (hhh : 0 < hh) (hxx : 0 < xx) :
    deriv (fun xx ↦ 3 * hh * xx / (hh + 2 * xx)) xx = 3 * hh ^ 2 / (hh + 2 * xx) ^ 2 := by
  have hder : HasDerivAt (fun xx ↦ 3 * hh * xx / (hh + 2 * xx)) _ xx :=
    ((hasDerivAt_id' _).const_mul (3 * hh)).fun_div (((hasDerivAt_id' _).const_mul 2).const_add hh) (by positivity)
  rw [hder.deriv]
  ring

/-- With the isotropic compliances inserted, the (111) biaxial modulus 6/(4·s11 + 8·s12 + s44) equals Ey/(1 − nu), for positive Ey and nu with nu ≠ 1. -/
theorem biaxial_modulus_111_of_isotropic_crystal (Ey nu : ℝ) (hEy : 0 < Ey) (hnu : 0 < nu)
    (hne : 4 / Ey - 8 * nu / Ey + 2 * (1 + nu) / Ey ≠ 0) (hne1 : 1 - nu ≠ 0) :
    6 / (4 / Ey - 8 * nu / Ey + 2 * (1 + nu) / Ey) = Ey / (1 - nu) := by
  grind

end BiaxialModuliOfAndLayersOf
